import Mathlib

/-!
# Spectral variance and atomic-limit self-energy in the Hubbard model

A one-band Hubbard layer in a spatially uniform, time-dependent field is in a translation-invariant, spin-diagonal state. The on-site interaction is u, and n is the density per site of the opposite spin. At a given momentum and mean time, e1 is the band energy, shifted by the field and measured from the constant μ. The spectral function in energy ħω has norm 1, and its first and second moments are taken as e1 + u·n and e1² + 2·e1·u·n + u²·n.

In the atomic limit, where the hopping vanishes, y = ħω + μ, and Gat is the retarded Green function, taken as (1 − n)/y + n/(y − u). The self-energy is y − 1/Gat.
-/

open Real

namespace SpectralVarianceAndAtomicLimitSelf

/-- The second spectral moment minus the square of the first equals u²·n·(1 − n). This variance does not contain the band energy e1. -/
theorem spectral_variance_from_moments (u e1 n : ℝ) (hu : 0 < u) (hn : 0 < n) :
    e1 ^ 2 + 2 * e1 * u * n + u ^ 2 * n - (e1 + u * n) ^ 2 = u ^ 2 * n * (1 - n) := by
  ring

/-- In the atomic limit, the self-energy is the constant u·n plus a single pole term in y, with weight u²·n·(1 − n) and the pole at y = u·(1 − n). -/
theorem atomic_limit_self_energy (u y n Gat : ℝ) (hu : 0 < u) (hy : 0 < y) (hn : 0 < n) (hne : y - u ≠ 0) (hne1 : Gat ≠ 0)
    (hne2 : y - u * (1 - n) ≠ 0) (eGat : Gat = (1 - n) / y + n / (y - u)) :
    y - 1 / Gat = u * n + u ^ 2 * n * (1 - n) / (y - u * (1 - n)) := by
  subst eGat
  grind

/-- The derivative with respect to y of the atomic-limit self-energy, in its pole form, is −n/(1 − n) at y = 0. -/
theorem atomic_self_energy_slope_at_zero (u n : ℝ) (hu : 0 < u) (hn : 0 < n) (hne : 0 - u * (1 - n) ≠ 0) (hne1 : 1 - n ≠ 0) :
    deriv (fun y ↦ u * n + u ^ 2 * n * (1 - n) / (y - u * (1 - n))) 0 = (-n) / (1 - n) := by
  have hder : HasDerivAt (fun y ↦ u * n + u ^ 2 * n * (1 - n) / (y - u * (1 - n))) _ 0 :=
    ((hasDerivAt_const _ (u ^ 2 * n * (1 - n))).fun_div ((hasDerivAt_id' _).sub_const (u * (1 - n))) (by positivity)).const_add (u * n)
  rw [hder.deriv]
  field_simp
  ring

end SpectralVarianceAndAtomicLimitSelf
